import Mathlib

/-!
# Temperature inside a Joule-heated polysilicon rod with uneven surface heat flux

A long, solid polysilicon rod of radius rho is in a steady state with uniform Joule heating and no variation along its length. Its thermal conductivity at absolute temperature T is b/T, with b constant. The net outward surface flux is qm·(1 + ep·cos φ), where qm is its mean over the perimeter, ep its asymmetry, and φ the angle from the direction of the cold reactor wall. The cross-section coordinates x and y are measured from the axis, with x pointing towards the wall. With t the geometric mean of the surface temperature over the perimeter, the variable th = b·ln(T/t) makes the heat equation linear, and T = t·exp(th/b). The theorems take its solution as given:

th = (qm·rho/2)·(1 − (x² + y²)/rho²) − ep·qm·x.
-/

open Real

namespace TemperatureInsideAJouleHeatedPolysilicon

/-- On the axis, x = y = 0, the temperature t·exp(th/b) of the given profile equals t·exp(qm·rho/(2b)), which does not contain the asymmetry ep. -/
theorem temperature_on_axis (rho b t qm ep : ℝ) (hrho : 0 < rho) (hb : 0 < b) (ht : 0 < t) (hqm : 0 < qm)
    (hep : 0 < ep) :
    t * exp ((qm * rho / 2 * (1 - (0 ^ 2 + 0 ^ 2) / rho ^ 2) - ep * qm * 0) / b) = t * exp (qm * rho / (2 * b)) := by
  ring

/-- The transformed temperature th equals (qm·rho/2)·(1 + ep²) minus qm/(2·rho) times the squared distance from the point x = −ep·rho, y = 0. -/
theorem transformed_temperature_completed_square (x y rho qm ep th : ℝ) (hrho : 0 < rho) (hqm : 0 < qm) (hep : 0 < ep)
    (eth : th = qm * rho / 2 * (1 - (x ^ 2 + y ^ 2) / rho ^ 2) - ep * qm * x) :
    th = qm * rho / 2 * (1 + ep ^ 2) - qm / (2 * rho) * ((x + ep * rho) ^ 2 + y ^ 2) := by
  subst eth
  field_simp
  ring

end TemperatureInsideAJouleHeatedPolysilicon
